import Mathlib

/-!
# Multipole moments: the component count and the octupole of a tetrahedral CH₄ model

The energy of rigid point charges in an external field expands in multipole moments, which are symmetric traceless tensors. Here ll is the rank, treated as a positive real number. In three dimensions a symmetric tensor of integer rank ll has (ll + 1)(ll + 2)/2 distinct components, and tracelessness imposes ll(ll − 1)/2 conditions.

For charges qᵢ at (xᵢ, yᵢ, zᵢ), the xyz component of the octupole moment is Ω_xyz = (5/2) Σ qᵢ xᵢ yᵢ zᵢ. CH₄ is modelled as a regular tetrahedron with charge −4p on the carbon at (0, 0, 0) and charge p on each hydrogen at (t, t, t), (t, −t, −t), (−t, t, −t) and (−t, −t, t). Thus t is half the edge of the enclosing cube, and √3·t is the C–H distance. X, Y, Z are the coordinates of the point about which the moment is taken.
-/

open Real

namespace MultipoleMomentsTheComponentCountAnd

/-- The number of components of a symmetric tensor of rank ll, (ll + 1)(ll + 2)/2, minus the number of trace conditions, ll(ll − 1)/2, equals 2·ll + 1. -/
theorem symmetric_components_minus_trace_conditions (ll : ℝ) (hll : 0 < ll) :
    (ll + 1) * (ll + 2) / 2 - ll * (ll - 1) / 2 = 2 * ll + 1 := by
  ring

/-- For the CH₄ model, the octupole component Ω_xyz divided by p, taken about any point (X, Y, Z) with positive coordinates, equals 10d³/(3√3), where d = √3·t is the C–H distance. This value does not depend on X, Y or Z. -/
theorem methane_octupole_xyz_about_shifted_origin (X Y Z t : ℝ) (hX : 0 < X) (hY : 0 < Y) (hZ : 0 < Z) (ht : 0 < t) :
    5 / 2 * ((t - X) * (t - Y) * (t - Z) + (t - X) * ((-t) - Y) * ((-t) - Z) + ((-t) - X) * (t - Y) * ((-t) - Z) + ((-t) - X) * ((-t) - Y) * (t - Z) + 4 * X * Y * Z) = 10 * (√3 * t) ^ 3 / (3 * √3) := by
  field_simp
  rw [Real.sq_sqrt (by positivity)]
  ring

end MultipoleMomentsTheComponentCountAnd
